import Mathlib

/-!
# Surface coverage in countercurrent precursor flow

A glass plate moves at constant speed U through a deposition zone, against a flow of TiCl₄ precursor gas. The state is steady, and the gas has constant volumetric flow F per unit width and a concentration c that is uniform across the gap. It enters with concentration c₀ where the plate leaves. The plate enters empty and can bind at most Ns molecules per area. Uptake is irreversible, with rate k·c·(1 − coverage) per area, where coverage is the filled fraction of Ns.

Here th is the local coverage, q is the coverage at the plate's exit, and r = Ns·U/(F·c₀) is the ratio of incoming surface capacity to precursor supply. The dimensionless position is s = k·c₀·x/(Ns·U), with x the distance from the plate's entry, and prof is the coverage at s. The precursor balance gives c/c₀ = 1 − r·q + r·th.
-/

open Real

namespace SurfaceCoverageInCountercurrentPrecursorFlow

/-- The reciprocal of the product of the free surface fraction and the relative precursor concentration c/c₀ splits into two partial fractions, one for each factor. -/
theorem countercurrent_inverse_rate_partial_fractions (th q r : ℝ) (hth : 0 < th) (hq : 0 < q) (hr : 0 < r)
    (hne : (1 - th) * (1 - r * q + r * th) ≠ 0) (hne1 : 1 + r - r * q ≠ 0)
    (hne2 : 1 - th ≠ 0) (hne3 : 1 - r * q + r * th ≠ 0) :
    1 / ((1 - th) * (1 - r * q + r * th)) = (1 / (1 - th) + r / (1 - r * q + r * th)) / (1 + r - r * q) := by
  grind

/-- The derivative of the explicit coverage profile with respect to the dimensionless position s equals the free surface fraction times the relative precursor concentration c/c₀ at that position. -/
theorem coverage_profile_satisfies_countercurrent_rate_equation (q r s prof : ℝ) (hq : 0 < q) (hr : 0 < r) (hs : 0 < s)
    (hne : (1 - r * q) * exp ((1 + r - r * q) * s) + r ≠ 0)
    (eprof : prof = (1 - r * q) * (exp ((1 + r - r * q) * s) - 1) / ((1 - r * q) * exp ((1 + r - r * q) * s) + r)) :
    deriv (fun s ↦ (1 - r * q) * (exp ((1 + r - r * q) * s) - 1) / ((1 - r * q) * exp ((1 + r - r * q) * s) + r)) s = (1 - prof) * (1 - r * q + r * prof) := by
  subst eprof
  have hder : HasDerivAt (fun s ↦ (1 - r * q) * (exp ((1 + r - r * q) * s) - 1) / ((1 - r * q) * exp ((1 + r - r * q) * s) + r)) _ s :=
    ((((hasDerivAt_id' _).const_mul (1 + r - r * q)).exp.sub_const 1).const_mul (1 - r * q)).fun_div ((((hasDerivAt_id' _).const_mul (1 + r - r * q)).exp.const_mul (1 - r * q)).add_const r) hne
  rw [hder.deriv]
  field_simp
  ring

end SurfaceCoverageInCountercurrentPrecursorFlow
